# Halving the end charges of an alternating ion chain lowers the Madelung truncation error from order $1/N$ to order $1/N^2$

Consider a chain of ions with charges $\pm1$ alternating in sign at unit spacing, cut off after $N$ neighbours on each side of a reference ion, and let $S_N=\sum_{n=1}^{N}2(-1)^{n+1}/n$ be its Madelung sum. The file below compares the error $S_N-2\ln 2$ with the error left when only a fraction $q$ of each of the two outermost charges is kept.

```lean
import Mathlib

open Filter Topology

namespace AlternatingChainEndCharges

noncomputable section

/-- Contribution to the Madelung sum of the two ions at distance `n ≥ 1` from the reference ion,
in a chain of alternating unit charges with unit spacing. -/
def pairTerm (n : ℕ) : ℝ := 2 * (-1) ^ (n + 1) / n

/-- Madelung sum of the chain cut off after `N` neighbours on each side. -/
def chainSum (N : ℕ) : ℝ := ∑ n ∈ Finset.Icc 1 N, pairTerm n

/-- Madelung sum of the chain cut off after `N ≥ 1` neighbours on each side, where only the
fraction `q` of the two outermost charges is kept. -/
def endSum (q : ℝ) (N : ℕ) : ℝ := chainSum N - (1 - q) * pairTerm N

/-- The moment of order `k` of the weight `(1 - x) / (1 + x)` on the interval from 0 to 1,
where the denominator is positive. -/
def errorMoment (k : ℕ) : ℝ := ∫ x in (0 : ℝ)..1, x ^ k * ((1 - x) / (1 + x))

/-- The integrand of each moment is integrable on the interval from 0 to 1. -/
lemma integrable_moment (k : ℕ) :
    IntervalIntegrable (fun x : ℝ => x ^ k * ((1 - x) / (1 + x))) MeasureTheory.volume 0 1 := by
  apply ContinuousOn.intervalIntegrable
  rw [Set.uIcc_of_le zero_le_one]
  refine ContinuousOn.mul (by fun_prop) (ContinuousOn.div (by fun_prop) (by fun_prop) ?_)
  intro x hx
  exact (by linarith [hx.1] : (0 : ℝ) < 1 + x).ne'

/-- The moment of order zero is `2 ln 2 - 1`. -/
theorem errorMoment_zero : errorMoment 0 = 2 * Real.log 2 - 1 := by
  have hd : ∀ x ∈ Set.uIcc (0 : ℝ) 1, HasDerivAt (fun y : ℝ => 2 * Real.log (1 + y) - y)
      (x ^ 0 * ((1 - x) / (1 + x))) x := by
    intro x hx
    rw [Set.uIcc_of_le zero_le_one] at hx
    have hne : 1 + x ≠ 0 := (by linarith [hx.1] : (0 : ℝ) < 1 + x).ne'
    have h1 : HasDerivAt (fun y : ℝ => 1 + y) 1 x := (hasDerivAt_id' x).const_add 1
    refine (((h1.log hne).const_mul 2).fun_sub (hasDerivAt_id' x)).congr_deriv ?_
    rw [pow_zero, one_mul, eq_div_iff hne, sub_mul, mul_assoc, one_div_mul_cancel hne]
    ring
  rw [errorMoment, intervalIntegral.integral_eq_sub_of_hasDerivAt hd (integrable_moment 0)]
  norm_num

/-- Two successive moments add up to `1 / ((k + 1)(k + 2))`. -/
theorem errorMoment_add (k : ℕ) :
    errorMoment k + errorMoment (k + 1) = 1 / (((k : ℝ) + 1) * (k + 2)) := by
  have h1 : (k : ℝ) + 1 ≠ 0 := by positivity
  have h2 : (k : ℝ) + 1 + 1 ≠ 0 := by positivity
  have h3 : (k : ℝ) + 2 ≠ 0 := by positivity
  -- the factor 1 + x cancels the denominator of the weight
  have hc : (∫ x in (0 : ℝ)..1, (x ^ k * ((1 - x) / (1 + x)) + x ^ (k + 1) * ((1 - x) / (1 + x))))
      = ∫ x in (0 : ℝ)..1, (x ^ k - x ^ (k + 1)) := by
    apply intervalIntegral.integral_congr
    intro x hx
    rw [Set.uIcc_of_le zero_le_one] at hx
    have hne : 1 + x ≠ 0 := (by linarith [hx.1] : (0 : ℝ) < 1 + x).ne'
    have hw : (1 - x) / (1 + x) * (1 + x) = 1 - x := div_mul_cancel₀ _ hne
    show x ^ k * ((1 - x) / (1 + x)) + x ^ (k + 1) * ((1 - x) / (1 + x)) = x ^ k - x ^ (k + 1)
    linear_combination x ^ k * hw
  have z1 : (0 : ℝ) ^ (k + 1) = 0 := by simp
  have z2 : (0 : ℝ) ^ (k + 1 + 1) = 0 := by simp
  rw [errorMoment, errorMoment,
    ← intervalIntegral.integral_add (integrable_moment k) (integrable_moment (k + 1)), hc,
    intervalIntegral.integral_sub ((continuous_pow k).intervalIntegrable _ _)
      ((continuous_pow (k + 1)).intervalIntegrable _ _),
    integral_pow, integral_pow, z1, z2, one_pow, one_pow, Nat.cast_add, Nat.cast_one,
    div_sub_div _ _ h1 h2, div_eq_div_iff (mul_ne_zero h1 h2) (mul_ne_zero h1 h3)]
  ring

/-- The number `1 / (2 (k + 1)(k + 2))` is at least the moment of order `k + 1` and at most the
moment of order `k`. -/
theorem errorMoment_bounds (k : ℕ) :
    errorMoment (k + 1) ≤ 1 / (((k : ℝ) + 1) * (k + 2)) / 2 ∧
      1 / (((k : ℝ) + 1) * (k + 2)) / 2 ≤ errorMoment k := by
  have hm : errorMoment (k + 1) ≤ errorMoment k := by
    apply intervalIntegral.integral_mono_on zero_le_one (integrable_moment (k + 1))
      (integrable_moment k)
    intro x hx
    exact mul_le_mul_of_nonneg_right (pow_le_pow_of_le_one hx.1 hx.2 (Nat.le_succ k))
      (div_nonneg (by linarith [hx.2]) (by linarith [hx.1]))
  have ha := errorMoment_add k
  constructor <;> linarith

/-- With halved end charges, the truncation error after `k + 1` neighbours is exactly the
moment of order `k`, with alternating sign. -/
theorem half_end_error (k : ℕ) :
    endSum (1 / 2) (k + 1) - 2 * Real.log 2 = (-1) ^ (k + 1) * errorMoment k := by
  induction k with
  | zero =>
    have h : endSum (1 / 2) (0 + 1) = 1 := by norm_num [endSum, chainSum, pairTerm]
    rw [h, errorMoment_zero]
    ring
  | succ k ih =>
    have hs : chainSum (k + 1 + 1) = chainSum (k + 1) + pairTerm (k + 1 + 1) :=
      Finset.sum_Icc_succ_top (by omega) _
    have h1 : (k : ℝ) + 1 ≠ 0 := by positivity
    have h3 : (k : ℝ) + 2 ≠ 0 := by positivity
    -- the sum of two neighbouring pair terms
    have hp : pairTerm (k + 1) + pairTerm (k + 1 + 1)
        = 2 * (-1) ^ k * (1 / (((k : ℝ) + 1) * (k + 2))) := by
      have a : (-1 : ℝ) ^ (k + 1 + 1) = (-1) ^ k := by ring
      have b : (-1 : ℝ) ^ (k + 1 + 1 + 1) = -(-1) ^ k := by ring
      have c : ((k + 1 + 1 : ℕ) : ℝ) = k + 2 := by push_cast; ring
      have d : ((k + 1 : ℕ) : ℝ) = k + 1 := by push_cast; ring
      rw [pairTerm, pairTerm, a, b, c, d, div_add_div _ _ h1 h3, mul_one_div,
        div_left_inj' (mul_ne_zero h1 h3)]
      ring
    have hJ := errorMoment_add k
    unfold endSum at ih ⊢
    rw [hs]
    linear_combination ih + (1 / 2) * hp - (-1) ^ k * hJ

/-- With halved end charges, the absolute truncation error times `N²` tends to `1/2`. -/
theorem half_end_limit :
    Tendsto (fun N : ℕ => (N : ℝ) ^ 2 * |endSum (1 / 2) N - 2 * Real.log 2|)
      atTop (𝓝 (1 / 2)) := by
  refine (tendsto_add_atTop_iff_nat 2).mp ?_
  have h := tendsto_one_div_add_atTop_nhds_zero_nat (𝕜 := ℝ)
  have lo := (h.const_mul (1 / 2 : ℝ)).const_sub (1 / 2 : ℝ)
  have hi := (h.const_mul (1 / 2 : ℝ)).const_add (1 / 2 : ℝ)
  rw [mul_zero, sub_zero] at lo
  rw [mul_zero, add_zero] at hi
  have e (k : ℕ) : ((k + 2 : ℕ) : ℝ) ^ 2 * |endSum (1 / 2) (k + 2) - 2 * Real.log 2|
      = ((k : ℝ) + 2) ^ 2 * errorMoment (k + 1) := by
    have hn : 0 ≤ errorMoment (k + 1) :=
      le_trans (by positivity) (errorMoment_bounds (k + 1)).2
    rw [half_end_error (k + 1), abs_mul, abs_pow, abs_neg, abs_one, one_pow, one_mul,
      abs_of_nonneg hn, Nat.cast_add, Nat.cast_ofNat]
  -- squeeze the moment between its two bounds
  refine tendsto_of_tendsto_of_tendsto_of_le_of_le lo hi (fun k => ?_) (fun k => ?_)
  · have b := (errorMoment_bounds (k + 1)).2
    have c : ((k + 1 : ℕ) : ℝ) + 1 = k + 2 := by push_cast; ring
    have d : ((k + 1 : ℕ) : ℝ) + 2 = k + 3 := by push_cast; ring
    rw [c, d] at b
    show 1 / 2 - 1 / 2 * (1 / ((k : ℝ) + 1)) ≤ _
    refine le_trans ?_ (le_of_eq (e k).symm)
    calc 1 / 2 - 1 / 2 * (1 / ((k : ℝ) + 1)) = k / (2 * (k + 1)) := by
          field_simp
          ring
      _ ≤ (k + 2) / (2 * (k + 3)) := by
        rw [div_le_div_iff₀ (by positivity) (by positivity)]
        nlinarith
      _ = ((k : ℝ) + 2) ^ 2 * (1 / (((k : ℝ) + 2) * (k + 3)) / 2) := by field_simp
      _ ≤ _ := mul_le_mul_of_nonneg_left b (by positivity)
  · show _ ≤ 1 / 2 + 1 / 2 * (1 / ((k : ℝ) + 1))
    refine le_trans (le_of_eq (e k)) ?_
    calc ((k : ℝ) + 2) ^ 2 * errorMoment (k + 1)
        ≤ ((k : ℝ) + 2) ^ 2 * (1 / (((k : ℝ) + 1) * (k + 2)) / 2) :=
          mul_le_mul_of_nonneg_left (errorMoment_bounds k).1 (by positivity)
      _ = 1 / 2 + 1 / 2 * (1 / ((k : ℝ) + 1)) := by
          field_simp
          ring

/-- If the fraction `q` of the end charges is kept, the absolute truncation error times `N`
tends to `|2q - 1|`. -/
theorem end_charge_limit (q : ℝ) :
    Tendsto (fun N : ℕ => (N : ℝ) * |endSum q N - 2 * Real.log 2|) atTop (𝓝 |2 * q - 1|) := by
  have hE : Tendsto (fun N : ℕ => (N : ℝ) * |endSum (1 / 2) N - 2 * Real.log 2|)
      atTop (𝓝 0) := by
    have h := (tendsto_one_div_atTop_nhds_zero_nat (𝕜 := ℝ)).mul half_end_limit
    rw [zero_mul] at h
    refine h.congr' ?_
    filter_upwards [eventually_ge_atTop 1] with N hN
    have hN0 : (N : ℝ) ≠ 0 := Nat.cast_ne_zero.mpr (by omega)
    show 1 / (N : ℝ) * ((N : ℝ) ^ 2 * _) = (N : ℝ) * _
    rw [one_div, pow_two, mul_assoc, inv_mul_cancel_left₀ hN0]
  have hu : Tendsto (fun N : ℕ => (-1 : ℝ) ^ (N + 1) *
      ((N : ℝ) * (endSum (1 / 2) N - 2 * Real.log 2))) atTop (𝓝 0) := by
    refine squeeze_zero_norm (fun N => le_of_eq ?_) hE
    rw [Real.norm_eq_abs, abs_mul, abs_pow, abs_neg, abs_one, one_pow, one_mul, abs_mul,
      Nat.abs_cast]
  have h := (hu.const_add (2 * q - 1)).abs
  rw [add_zero] at h
  refine h.congr' ?_
  filter_upwards [eventually_ge_atTop 1] with N hN
  have hN0 : (N : ℝ) ≠ 0 := Nat.cast_ne_zero.mpr (by omega)
  have hp : pairTerm N * N = 2 * (-1) ^ (N + 1) := div_mul_cancel₀ _ hN0
  have hs : (-1 : ℝ) ^ (N + 1) * (-1) ^ (N + 1) = 1 := by
    rw [← mul_pow]
    norm_num
  -- the excess end charge contributes the constant 2q - 1
  have key : 2 * q - 1 + (-1 : ℝ) ^ (N + 1) * ((N : ℝ) * (endSum (1 / 2) N - 2 * Real.log 2))
      = (-1) ^ (N + 1) * ((N : ℝ) * (endSum q N - 2 * Real.log 2)) := by
    unfold endSum
    linear_combination -((-1) ^ (N + 1) * (q - 1 / 2)) * hp - (2 * q - 1) * hs
  rw [key, abs_mul, abs_pow, abs_neg, abs_one, one_pow, one_mul, abs_mul, Nat.abs_cast]

/-- For the alternating chain, the absolute error of the plain Madelung sum times `N` tends to 1,
while with halved end charges the absolute error times `N²` tends to `1/2`. -/
theorem madelung_error_orders :
    Tendsto (fun N : ℕ => (N : ℝ) * |chainSum N - 2 * Real.log 2|) atTop (𝓝 1) ∧
      Tendsto (fun N : ℕ => (N : ℝ) ^ 2 * |endSum (1 / 2) N - 2 * Real.log 2|)
        atTop (𝓝 (1 / 2)) := by
  refine ⟨?_, half_end_limit⟩
  have h := end_charge_limit 1
  have e : |2 * (1 : ℝ) - 1| = 1 := by norm_num
  rw [e] at h
  simpa only [endSum, sub_self, zero_mul, sub_zero] using h

/-- The truncation error times `N` tends to zero exactly when half of each end charge is kept. -/
theorem gains_order_iff (q : ℝ) :
    Tendsto (fun N : ℕ => (N : ℝ) * |endSum q N - 2 * Real.log 2|) atTop (𝓝 0) ↔ q = 1 / 2 := by
  constructor
  · intro h
    have h0 := abs_eq_zero.mp (tendsto_nhds_unique (end_charge_limit q) h)
    linarith
  · intro hq
    have h := end_charge_limit q
    have e : |2 * q - 1| = 0 := by
      rw [hq]
      norm_num
    rwa [e] at h

end

end AlternatingChainEndCharges
```

```lean
#print axioms AlternatingChainEndCharges.madelung_error_orders
#print axioms AlternatingChainEndCharges.gains_order_iff
```

```
'AlternatingChainEndCharges.madelung_error_orders' depends on axioms: [propext, Classical.choice, Quot.sound]
'AlternatingChainEndCharges.gains_order_iff' depends on axioms: [propext, Classical.choice, Quot.sound]
```

## The chain and its end charges

Charge, distance and the Coulomb constant are dimensionless here. The two ions at distance $n$ contribute $p_n=2(-1)^{n+1}/n$, which is `pairTerm n`. The sign is chosen so that attraction to the reference ion counts as positive: the nearest neighbours carry the opposite charge and give $+2$. The sum $S_N$ is `chainSum N`, and it adds the ions in symmetric pairs, outwards from the reference ion.

For $N\ge1$, scaling the two outermost charges by $q$ gives
$$S_N-(1-q)\,p_N,$$
which is `endSum q N`. The plain sum is $q=1$, and $E_N$ will denote the case $q=1/2$. The total charge of the finite chain, in units of the reference charge, is $(-1)^N(2q-1)$, so halving the end charges makes the chain neutral.

## What the limits say

The theorem `madelung_error_orders` states that, as $N\to\infty$,
$$N\,|S_N-2\ln2|\to1,\qquad N^2\,|E_N-2\ln2|\to\tfrac12 .$$
In Lean, `Tendsto … atTop (𝓝 1)` is the first of these limits, with $N$ running through the natural numbers. The Madelung constant enters as the number `2 * Real.log 2`; that $S_N$ converges to it follows from the first limit.

The theorem `end_charge_limit` gives $N\,|\texttt{endSum}\;q\;N-2\ln2|\to|2q-1|$ for every real $q$, with no restriction to $0\le q\le1$. By `gains_order_iff`, this limit is zero exactly when $q=1/2$.

For simulation practice, the result shows in a one-dimensional chain of fixed point charges how the treatment of the boundary sets the convergence rate of a truncated Coulomb sum. It concerns the potential at the central ion only, and says nothing about three-dimensional crystals or ions that relax.

## The halved-end error as an integral

Define, for $k\ge0$,
$$J_k=\int_0^1x^k\,\frac{1-x}{1+x}\,dx ,$$
which is `errorMoment k`. Since $(1-x)/(1+x)=2/(1+x)-1$, the moment of order zero is
$$J_0=\bigl[2\ln(1+x)-x\bigr]_0^1=2\ln2-1 .$$
Adding two successive moments produces a factor $1+x$ that cancels the denominator:
$$J_k+J_{k+1}=\int_0^1(x^k-x^{k+1})\,dx=\frac1{k+1}-\frac1{k+2}=\frac1{(k+1)(k+2)} .$$

These two facts give the exact error
$$E_{k+1}-2\ln2=(-1)^{k+1}J_k$$
by induction. For $k=0$, $E_1=2-1=1$, and $1-2\ln2=-J_0$. For the step, write $E_{k+2}=S_{k+1}+\tfrac12p_{k+2}$ and $E_{k+1}=S_{k+1}-\tfrac12p_{k+1}$. Then
$$E_{k+2}-E_{k+1}=\tfrac12(p_{k+1}+p_{k+2})=\frac{(-1)^k}{(k+1)(k+2)}=(-1)^k(J_k+J_{k+1}).$$
Adding the induction hypothesis cancels $J_k$ and leaves $(-1)^kJ_{k+1}=(-1)^{k+2}J_{k+1}$.

In the file, `integrable_moment` supplies integrability from continuity on $[0,1]$. The lemma `errorMoment_zero` uses the antiderivative above, and `errorMoment_add` carries out the cancellation under the integral. In `half_end_error`, `hp` is the sum of neighbouring pair terms, and the final `linear_combination` combines it with the induction hypothesis and the sum rule.

## Squeezing the error to order $1/N^2$

On $[0,1]$ we have $x^{k+1}\le x^k$ and a nonnegative weight, so $J_{k+1}\le J_k$. Together with the sum rule this gives `errorMoment_bounds`:
$$J_{k+1}\le\frac1{2(k+1)(k+2)}\le J_k .$$
For $N\ge2$ the absolute error is $J_{N-1}$. The left inequality at $k=N-2$ bounds it from above and the right one at $k=N-1$ from below, so
$$\frac{N}{2(N+1)}\le N^2\,|E_N-2\ln2|\le\frac{N}{2(N-1)} .$$
Both outer terms tend to $1/2$.

The proof of `half_end_limit` sets $N=k+2$, which avoids the zero denominator at $N=1$. It keeps the upper bound, which equals $\tfrac12+\tfrac1{2(k+1)}$, and weakens the lower one to $\tfrac12-\tfrac1{2(k+1)}$, so that a single known limit, $1/(k+1)\to0$, serves both sides.

## The first-order error for any end charge

For $N\ge1$, changing the fraction from $1/2$ to $q$ adds $(q-\tfrac12)p_N$ to $E_N$, and $Np_N=2(-1)^{N+1}$. Multiplying the error by $(-1)^{N+1}N$ therefore gives
$$(-1)^{N+1}N\,(\texttt{endSum}\;q\;N-2\ln2)=2q-1+(-1)^{N+1}N\,(E_N-2\ln2).$$
The last term vanishes in the limit, because its absolute value is $1/N$ times a quantity that tends to $1/2$. Taking absolute values gives $|2q-1|$.

In `end_charge_limit`, `hE` and `hu` show that the last term vanishes, first in absolute value and then with its sign, and `key` is the displayed identity. Setting $q=1$ gives the plain-sum limit in `madelung_error_orders`. For `gains_order_iff`, uniqueness of limits turns a zero limit into $|2q-1|=0$, hence $q=1/2$; the converse is direct substitution.
